# The Two-Electron Hubbard Dimer at Sz = 0 Has a Unique Singlet Ground State for Nonzero Hopping

A state of the dimer is represented here by four real amplitudes in a fixed, ordered basis, and the Hamiltonian by an explicit $4\times4$ matrix. The order of the creation operators in each basis state fixes the signs of the matrix elements, and therefore decides which combination is the singlet. The Hamiltonian behind the matrix is

$$\hat H=-t\sum_{\sigma}\left(c_{1\sigma}^\dagger c_{2\sigma}+c_{2\sigma}^\dagger c_{1\sigma}\right)+U\sum_{i=1,2} n_{i\uparrow}n_{i\downarrow},$$

where $t$ is the hopping amplitude, $U$ the on-site interaction and $n_{i\sigma}=c_{i\sigma}^\dagger c_{i\sigma}$. For $t\neq0$ and any real $U$, repulsive or attractive, its lowest state with two electrons and $S_z=0$ is a singlet, unique up to a factor.

## The matrix, the spin and the candidate state

```lean
import Mathlib

open Matrix

namespace HubbardDimerGroundState

noncomputable section
```

The first line loads the mathematical library Mathlib. Two of the library's notations for matrices and vectors are used below: `A *ᵥ v` is a matrix acting on a vector, and `v ⬝ᵥ w` is the dot product $\langle v,w\rangle$.

```lean
/-- The Hubbard dimer with two electrons and `Sz = 0`, hopping `t` and repulsion `U`. The basis is
`c₁↑†c₂↓†|0⟩`, `c₁↓†c₂↑†|0⟩`, `c₁↑†c₁↓†|0⟩`, `c₂↑†c₂↓†|0⟩`. -/
def dimer (t U : ℝ) : Matrix (Fin 4) (Fin 4) ℝ :=
  !![0, 0, -t, -t; 0, 0, t, t; -t, t, U, 0; -t, t, 0, U]
```

`Fin 4` is the index set $\{0,1,2,3\}$, so a state is $v=(v_0,v_1,v_2,v_3)$. The first two amplitudes belong to configurations with one electron per site, the last two to doubly occupied sites.

The signs come from moving one electron at a time. From $c_{1\uparrow}^\dagger c_{2\downarrow}^\dagger|0\rangle$, hopping gives both doubly occupied states with coefficient $-t$. From $c_{1\downarrow}^\dagger c_{2\uparrow}^\dagger|0\rangle$ it gives the same two states with their operators in reversed order; restoring the order costs a minus sign, so the coefficient is $+t$. This derivation is ordinary algebra; the file starts from the resulting matrix.

The model has one orbital per site, equal site energies and no interaction between the sites.

```lean
/-- The square of the total spin (in units of `ħ²`) in the same basis. -/
def totalSpinSq : Matrix (Fin 4) (Fin 4) ℝ :=
  !![1, 1, 0, 0; 1, 1, 0, 0; 0, 0, 0, 0; 0, 0, 0, 0]
```

This is $S^2$ in the same basis. It sends $(1,1,0,0)$ to twice itself, which is $S(S+1)$ for $S=1$, so the plus combination is the triplet. It sends $(1,-1,0,0)$ and both doubly occupied states to zero, so these are singlets.

```lean
/-- The energy `E0 = (U - √(U² + 16t²)) / 2`. -/
def groundEnergy (t U : ℝ) : ℝ := (U - √(U ^ 2 + 16 * t ^ 2)) / 2
```

In ordinary notation, $E_0=\tfrac12\left(U-\sqrt{U^2+16t^2}\right)$.

```lean
/-- The unnormalised state with amplitudes `(2t, -2t, -E0, -E0)`. -/
def groundVector (t U : ℝ) : Fin 4 → ℝ :=
  ![2 * t, -(2 * t), -groundEnergy t U, -groundEnergy t U]
```

Call this vector $g=(2t,-2t,-E_0,-E_0)$. It is not normalised: $\langle g,g\rangle=8t^2+2E_0^2$. For $t\neq0$ the normalised state is $g/\sqrt{8t^2+2E_0^2}$, and its probability of double occupation is $E_0^2/(4t^2+E_0^2)$.

## Two facts about the energy

```lean
/-- The energy `E0` solves the quadratic equation `E² = U E + 4t²`. -/
theorem groundEnergy_sq (t U : ℝ) :
    groundEnergy t U ^ 2 = U * groundEnergy t U + 4 * t ^ 2 := by
  have h := Real.sq_sqrt (show 0 ≤ U ^ 2 + 16 * t ^ 2 by positivity)
  unfold groundEnergy
  linear_combination h / 4
```

By hand, $2E_0-U=-\sqrt{U^2+16t^2}$. Squaring and dividing by four gives $E_0^2=UE_0+4t^2$.

In the proof, `h` says that the square root squares back to its argument, which is valid because the argument is nonnegative. The tactic `linear_combination h / 4` then checks that the claim is a quarter of `h`, up to algebra.

```lean
/-- With hopping switched on, `E0` lies strictly below both `0` and `U`. -/
theorem groundEnergy_lt {t : ℝ} (ht : t ≠ 0) (U : ℝ) :
    groundEnergy t U < 0 ∧ groundEnergy t U < U := by
  have h := Real.sq_sqrt (show 0 ≤ U ^ 2 + 16 * t ^ 2 by positivity)
  have ht2 : 0 < t ^ 2 := by positivity
  have habs : |U| < √(U ^ 2 + 16 * t ^ 2) :=
    abs_lt_of_sq_lt_sq (by linarith) (Real.sqrt_nonneg _)
  obtain ⟨h1, h2⟩ := abs_lt.mp habs
  unfold groundEnergy
  constructor <;> linarith
```

The hypothesis `ht : t ≠ 0` says that the electrons can move between the sites. It gives $U^2<U^2+16t^2$, hence $|U|<\sqrt{U^2+16t^2}$, or

$$-\sqrt{U^2+16t^2}<U<\sqrt{U^2+16t^2}.$$

The right inequality gives $E_0<0$ and the left one gives $E_0<U$. The proof follows the same route, and `linarith` does the last step with linear inequalities.

## The excess energy as a sum of squares

```lean
/-- The energy form of the dimer written out in the four amplitudes. -/
theorem energy_expand (t U : ℝ) (v : Fin 4 → ℝ) :
    v ⬝ᵥ (dimer t U *ᵥ v) =
      -2 * t * (v 0 - v 1) * (v 2 + v 3) + U * (v 2 ^ 2 + v 3 ^ 2) := by
  simp [dimer, Matrix.mulVec, dotProduct, Fin.sum_univ_four]
  ring
```

Multiplying out the matrix gives

$$\langle v,Hv\rangle=-2t(v_0-v_1)(v_2+v_3)+U(v_2^2+v_3^2).$$

Only the difference $v_0-v_1$, the singlet part of the first two amplitudes, couples to double occupation. Here `simp` expands the sums and `ring` compares the polynomials.

```lean
/-- The energy of a state measured from `E0`, multiplied by `-2 E0`, is a sum of three squares. -/
theorem excess_energy_sum_of_squares (t U : ℝ) (v : Fin 4 → ℝ) :
    -2 * groundEnergy t U * (v ⬝ᵥ (dimer t U *ᵥ v) - groundEnergy t U * (v ⬝ᵥ v)) =
      (groundEnergy t U * (v 0 + v 1)) ^ 2 + (2 * t * (v 2 - v 3)) ^ 2 +
        (groundEnergy t U * (v 0 - v 1) + 2 * t * (v 2 + v 3)) ^ 2 := by
  have hn : v ⬝ᵥ v = v 0 * v 0 + v 1 * v 1 + v 2 * v 2 + v 3 * v 3 := by
    simp only [dotProduct, Fin.sum_univ_four]
  rw [energy_expand, hn]
  linear_combination 2 * (v 2 ^ 2 + v 3 ^ 2) * groundEnergy_sq t U
```

The identity reads

$$-2E_0\big(\langle v,Hv\rangle-E_0\langle v,v\rangle\big)=\big(E_0(v_0+v_1)\big)^2+\big(2t(v_2-v_3)\big)^2+\big(E_0(v_0-v_1)+2t(v_2+v_3)\big)^2.$$

Expanded, the right side is

$$2E_0^2(v_0^2+v_1^2)+8t^2(v_2^2+v_3^2)+4tE_0(v_0-v_1)(v_2+v_3).$$

The left side has the same first and last terms, while its middle term is $(2E_0^2-2UE_0)(v_2^2+v_3^2)$. The quadratic equation for $E_0$ turns that coefficient into $8t^2$. The final `linear_combination` uses the quadratic equation with exactly the factor $2(v_2^2+v_3^2)$.

## The ground state

```lean
/-- For nonzero hopping and any real `U`, no state has energy expectation below `E0`, and the states
that reach `E0` are exactly the multiples of the nonzero vector `(2t, -2t, -E0, -E0)`, which has
total spin zero. -/
theorem unique_singlet_ground_state {t : ℝ} (ht : t ≠ 0) (U : ℝ) :
    (∀ v : Fin 4 → ℝ, groundEnergy t U * (v ⬝ᵥ v) ≤ v ⬝ᵥ (dimer t U *ᵥ v)) ∧
    (∀ v : Fin 4 → ℝ, v ⬝ᵥ (dimer t U *ᵥ v) = groundEnergy t U * (v ⬝ᵥ v) ↔
      ∃ k : ℝ, v = k • groundVector t U) ∧
    groundVector t U ≠ 0 ∧ totalSpinSq *ᵥ groundVector t U = 0 := by
  have hE := (groundEnergy_lt ht U).1
  have h2t : 2 * t ≠ 0 := mul_ne_zero two_ne_zero ht
  refine ⟨fun v => ?_, fun v => ⟨fun h => ?_, ?_⟩, fun h => ?_, ?_⟩
  · -- a positive multiple of the excess energy is a sum of squares
    have hpos : 0 ≤ -2 * groundEnergy t U *
        (v ⬝ᵥ (dimer t U *ᵥ v) - groundEnergy t U * (v ⬝ᵥ v)) := by
      rw [excess_energy_sum_of_squares]
      positivity
    have := nonneg_of_mul_nonneg_right hpos (by linarith)
    linarith
  · -- at equality each of the three squares vanishes
    have hs := excess_energy_sum_of_squares t U v
    rw [h, sub_self, mul_zero] at hs
    have n1 := sq_nonneg (groundEnergy t U * (v 0 + v 1))
    have n2 := sq_nonneg (2 * t * (v 2 - v 3))
    have n3 := sq_nonneg (groundEnergy t U * (v 0 - v 1) + 2 * t * (v 2 + v 3))
    have z1 := (pow_eq_zero_iff two_ne_zero).mp (le_antisymm (by linarith) n1)
    have z2 := (pow_eq_zero_iff two_ne_zero).mp (le_antisymm (by linarith) n2)
    have z3 := (pow_eq_zero_iff two_ne_zero).mp (le_antisymm (by linarith) n3)
    have a1 := (mul_eq_zero.mp z1).resolve_left hE.ne
    have a2 := (mul_eq_zero.mp z2).resolve_left h2t
    -- the first amplitude fixes the scale
    obtain ⟨k, hk⟩ : ∃ k : ℝ, k * (2 * t) = v 0 := ⟨v 0 / (2 * t), div_mul_cancel₀ _ h2t⟩
    have c1 : v 1 = k * (-(2 * t)) := by linear_combination a1 + hk
    have c2 : v 2 = k * (-groundEnergy t U) := by
      apply mul_left_cancel₀ h2t
      linear_combination z3 / 2 + t * a2 + groundEnergy t U * hk + groundEnergy t U / 2 * a1
    have c3 : v 3 = k * (-groundEnergy t U) := by linear_combination c2 - a2
    refine ⟨k, funext fun i => ?_⟩
    fin_cases i
    · exact hk.symm
    · exact c1
    · exact c2
    · exact c3
  · rintro ⟨k, hk⟩
    have c0 : v 0 = k * (2 * t) := congrFun hk 0
    have c1 : v 1 = k * (-(2 * t)) := congrFun hk 1
    have c2 : v 2 = k * (-groundEnergy t U) := congrFun hk 2
    have c3 : v 3 = k * (-groundEnergy t U) := congrFun hk 3
    have hn : v ⬝ᵥ v = v 0 * v 0 + v 1 * v 1 + v 2 * v 2 + v 3 * v 3 := by
      simp only [dotProduct, Fin.sum_univ_four]
    rw [energy_expand, hn, c0, c1, c2, c3]
    linear_combination (-2 * groundEnergy t U * k ^ 2) * groundEnergy_sq t U
  · have h0 : 2 * t = 0 := congrFun h 0
    exact h2t h0
  · funext i
    fin_cases i <;>
      simp [totalSpinSq, groundVector, Matrix.mulVec, dotProduct, Fin.sum_univ_four]
```

The theorem makes four statements, joined by `∧`:

1. Every real $v$ satisfies $\langle v,Hv\rangle\ge E_0\langle v,v\rangle$.
2. Equality holds if and only if $v=kg$ for some real $k$.
3. The vector $g$ is not zero.
4. $S^2g=0$, so $g$ is a singlet.

For a normalised state, the first statement is the variational bound on the energy expectation value.

**The bound.** The right side of the identity is nonnegative and $-2E_0>0$, so the excess energy is nonnegative. In Lean, `positivity` recognises the sum of squares, and `nonneg_of_mul_nonneg_right` removes the positive factor.

**Equality.** If the excess energy is zero, three squares add up to zero, so each vanishes. Since $E_0\ne0$ and $t\ne0$,

$$v_1=-v_0,\qquad v_3=v_2,\qquad E_0v_0+2tv_2=0.$$

Setting $k=v_0/(2t)$ gives $v_0=2tk$, $v_1=-2tk$ and $v_2=v_3=-E_0k$, which is $v=kg$. In the code, `z1`, `z2` and `z3` are the vanishing expressions, and `c1`, `c2` and `c3` are the resulting amplitudes. The tactic `fin_cases i` compares the vectors component by component.

Conversely, inserting $v=kg$ gives

$$\langle v,Hv\rangle-E_0\langle v,v\rangle=2k^2E_0\left(4t^2+UE_0-E_0^2\right)=0.$$

**The vector itself.** Its first component $2t$ is nonzero. Its first two components cancel in $S^2g$, and the doubly occupied ones are annihilated by $S^2$.

Complex amplitudes change little: because $H$ is real and symmetric, the real and imaginary parts contribute separately to the energy, and the minimising states become the complex multiples of $g$.

```lean
/-- For nonzero hopping, the solutions of the stationary Schrödinger equation at energy `E0` are
exactly the multiples of `(2t, -2t, -E0, -E0)`. -/
theorem ground_eigenspace {t : ℝ} (ht : t ≠ 0) (U : ℝ) (v : Fin 4 → ℝ) :
    dimer t U *ᵥ v = groundEnergy t U • v ↔ ∃ k : ℝ, v = k • groundVector t U := by
  constructor
  · intro h
    apply ((unique_singlet_ground_state ht U).2.1 v).mp
    rw [h, dotProduct_smul, smul_eq_mul]
  · rintro ⟨k, rfl⟩
    have hq := groundEnergy_sq t U
    have hg : dimer t U *ᵥ groundVector t U = groundEnergy t U • groundVector t U := by
      funext i
      fin_cases i <;>
        simp [dimer, groundVector, Matrix.mulVec, dotProduct, Fin.sum_univ_four] <;>
        first
          | ring1
          | linear_combination hq
    rw [Matrix.mulVec_smul, hg, smul_comm]
```

The variational statement now becomes one about the Schrödinger equation: $Hv=E_0v$ holds exactly when $v=kg$. As written, this includes $v=0$, with $k=0$; the eigenvectors are the nonzero multiples.

In one direction, taking the dot product of $Hv=E_0v$ with $v$ gives equality in the bound, and the previous theorem applies. In the other, the components of $Hg$ are

$$2tE_0,\quad -2tE_0,\quad -4t^2-UE_0,\quad -4t^2-UE_0.$$

The last two equal $-E_0^2$ by the quadratic equation, so $Hg=E_0g$. The proof checks the four components and then carries the factor $k$ through the matrix.

## The gap above it

```lean
/-- For nonzero hopping, every state orthogonal to `(2t, -2t, -E0, -E0)` has energy expectation at
least the smaller of `0` and `U`. -/
theorem excited_energy_bound {t : ℝ} (ht : t ≠ 0) (U : ℝ) (v : Fin 4 → ℝ)
    (hv : groundVector t U ⬝ᵥ v = 0) :
    min 0 U * (v ⬝ᵥ v) ≤ v ⬝ᵥ (dimer t U *ᵥ v) := by
  have hE := (groundEnergy_lt ht U).1
  have ho : groundVector t U ⬝ᵥ v =
      2 * t * (v 0 - v 1) - groundEnergy t U * (v 2 + v 3) := by
    simp [groundVector, dotProduct, Fin.sum_univ_four]
    ring
  rw [hv] at ho
  have hn : v ⬝ᵥ v = v 0 * v 0 + v 1 * v 1 + v 2 * v 2 + v 3 * v 3 := by
    simp only [dotProduct, Fin.sum_univ_four]
  -- orthogonality turns the hopping energy into a nonnegative term
  have key : v ⬝ᵥ (dimer t U *ᵥ v) =
      -groundEnergy t U * (v 2 + v 3) ^ 2 + U * (v 2 ^ 2 + v 3 ^ 2) := by
    rw [energy_expand]
    linear_combination (v 2 + v 3) * ho
  have p1 : 0 ≤ -groundEnergy t U * (v 2 + v 3) ^ 2 :=
    mul_nonneg (by linarith) (sq_nonneg _)
  have p2 : 0 ≤ (U - min 0 U) * (v 2 ^ 2 + v 3 ^ 2) :=
    mul_nonneg (sub_nonneg.mpr (min_le_right 0 U)) (by positivity)
  have p3 : 0 ≤ (0 - min 0 U) * (v 0 ^ 2 + v 1 ^ 2) :=
    mul_nonneg (sub_nonneg.mpr (min_le_left 0 U)) (by positivity)
  rw [key, hn]
  linarith

end

end HubbardDimerGroundState
```

The hypothesis `hv` says that $v$ is orthogonal to $g$, that is, $2t(v_0-v_1)=E_0(v_2+v_3)$. Substituting this into the hopping term gives

$$\langle v,Hv\rangle=-E_0(v_2+v_3)^2+U(v_2^2+v_3^2).$$

The first term is nonnegative because $E_0<0$. The second is at least $\min(0,U)(v_2^2+v_3^2)$, and adding $\min(0,U)(v_0^2+v_1^2)\le0$ can only lower the result. Hence

$$\langle v,Hv\rangle\ge\min(0,U)\,\langle v,v\rangle.$$

The facts `p1`, `p2` and `p3` are these three inequalities, and `linarith` adds them. Since $E_0$ lies strictly below both $0$ and $U$, the ground-state energy is separated from the other $S_z=0$ energy levels by at least $\min(0,U)-E_0>0$.

## Strong repulsion

For $U>0$ the energy can be rewritten as

$$E_0=-\frac{8t^2}{U+\sqrt{U^2+16t^2}},$$

which approaches $-4t^2/U$ when $U\gg|t|$. Double occupation then fades, and the normalised ground state tends, up to an overall sign, to $(1,-1,0,0)/\sqrt2$. The triplet $(1,1,0,0)/\sqrt2$ stays at energy zero, so the singlet–triplet splitting tends to the antiferromagnetic exchange energy $4t^2/U$. In this two-site model with on-site repulsion only, the closed form therefore gives an exact reference for an exact-diagonalisation code and shows how a doubly filled bonding orbital, the ground state at $U=0$, turns into a pair of exchange-coupled spins as $U$ grows.

```lean
#print axioms HubbardDimerGroundState.unique_singlet_ground_state
#print axioms HubbardDimerGroundState.ground_eigenspace
#print axioms HubbardDimerGroundState.excited_energy_bound
```

```
'HubbardDimerGroundState.unique_singlet_ground_state' depends on axioms: [propext, Classical.choice, Quot.sound]
'HubbardDimerGroundState.ground_eigenspace' depends on axioms: [propext, Classical.choice, Quot.sound]
'HubbardDimerGroundState.excited_energy_bound' depends on axioms: [propext, Classical.choice, Quot.sound]
```
